import Mathlib

/-!
# Read-noise bias of a one-bit sensor

A one-bit pixel collects a Poisson number of electrons with mean y (the exposure), adds zero-mean Gaussian read noise, and outputs 1 if the signal exceeds 1/2. The exposure is estimated as −ln(1 − fraction of ones) from many independent bits; the bias is this estimate's limiting offset. The nearest-level approximation neglects misreadings of pixels holding two or more electrons.

In the nearest-level density and the corrected estimate, q is the probability ε that an empty pixel reads 1, equal to the probability that a one-electron pixel reads 0. In the linearisation error, q is the first-order bias ε(1 − y). In the variance factor, q is the bit density, the probability of a 1. In the Gaussian tail exponent, w is the rms read noise in electrons and k the electron count; in the corrected estimate, w is the bias.
-/

open Real

namespace ReadNoiseBiasOfAOne

/-- In the nearest-level approximation, a zero comes from a correctly read empty pixel or a misread one-electron pixel. One minus the sum of these two probabilities equals the noise-free bit density 1 − exp(−y) plus q(1 − y)exp(−y). -/
theorem nearest_level_bit_density (y q : ℝ) (hy : 0 < y) (hq : 0 < q) :
    1 - ((1 - q) * exp (-y) + q * y * exp (-y)) = 1 - exp (-y) + q * (1 - y) * exp (-y) := by
  ring

/-- With z = (2k − 1)/(2w) the distance of charge level k from the threshold and a = 1/w the level spacing, both in units of the read noise, the expression az + a²/2 in the Gaussian tail exponent equals k/w². -/
theorem gaussian_tail_exponent_between_adjacent_levels (w k : ℝ) (hw : 0 < w) :
    1 / w * (2 * k - 1) / (2 * w) + (1 / w) ^ 2 / 2 = k / w ^ 2 := by
  ring

/-- The linearisation error −ln(1 − q) − q, the nearest-level bias minus its first-order value q, has derivative q/(1 − q) with respect to q, for positive q ≠ 1. -/
theorem deriv_bias_linearisation_error (q : ℝ) (hq : 0 < q) (hne : 1 - q ≠ 0) :
    deriv (fun q ↦ (-log (1 - q)) - q) q = q / (1 - q) := by
  have hder : HasDerivAt (fun q ↦ (-log (1 - q)) - q) _ q :=
    (((hasDerivAt_id' _).const_sub 1).log hne).fun_neg.fun_sub (hasDerivAt_id' _)
  rw [hder.deriv]
  field_simp
  ring

/-- For a positive bias w, the corrected estimate (y + w − q)/(1 − q), formed from the limiting uncorrected estimate y + w, differs from the exposure y by (w − q(1 − y))/(1 − q). -/
theorem remaining_bias_of_corrected_estimate (y w q : ℝ) (hy : 0 < y) (hw : 0 < w) (hq : 0 < q) (hne : 1 - q ≠ 0) :
    (y + w - q) / (1 - q) - y = (w - q * (1 - y)) / (1 - q) := by
  field_simp
  ring

/-- At bit density q, the squared slope of the estimate −ln(1 − q) with respect to q, multiplied by the single-bit variance q(1 − q), gives the variance factor q/(1 − q). -/
theorem variance_factor_of_exposure_estimate (q : ℝ) (hq : 0 < q) (hne : 1 - q ≠ 0) :
    (deriv (fun q ↦ -log (1 - q)) q) ^ 2 * q * (1 - q) = q / (1 - q) := by
  have hder : HasDerivAt (fun q ↦ -log (1 - q)) _ q :=
    (((hasDerivAt_id' _).const_sub 1).log hne).fun_neg
  rw [hder.deriv]
  field_simp

end ReadNoiseBiasOfAOne
